import Mathlib

/-!
# Förster transfer between quantum dots: local-field factor and the rate in terms of spectra

An excited spherical quantum dot (donor) transfers energy to another (acceptor) by static dipole coupling, to lowest order in the golden rule. A dot has radius aa and relative permittivity es; the medium has index nn and relative permittivity em = nn². Ls = 3em/(es + 2em) is the local-field factor. rr is the distance from a dot's centre in potentials, and between the centres in the coupling.

d1 and d2 are the donor's and acceptor's transition dipoles, including the factor Ls; Ns counts the acceptor's degenerate sublevels. w is the angular frequency, E0 the light's field amplitude, hb is ħ, cc the vacuum speed of light and e0 the vacuum permittivity. emis is the donor's photon emission rate per unit w and absn the acceptor's absorption cross-section, each divided by that dot's unit-area line shape.
-/

open Real

namespace FRsterTransferBetweenQuantumDots

/-- For a dipole μ at the centre of a dot, the inner potential with its reaction field equals, at rr = aa, the outer potential of a dipole scaled by 3em/(es + 2em). Both are in units of μ cos θ/(4π e0), with θ measured from the dipole. -/
theorem dipole_potential_continuous_at_surface (es em aa : ℝ) (hes : 0 < es) (hem : 0 < em) (haa : 0 < aa) :
    1 / (es * aa ^ 2) + (3 * em / (es + 2 * em) / em - 1 / es) * aa / aa ^ 3 = 3 * em / (es + 2 * em) / (em * aa ^ 2) := by
  field_simp
  ring

/-- At the dot's surface, es times the radial derivative of the inner dipole potential equals em times that of the outer one: the normal displacement is continuous. -/
theorem dipole_normal_displacement_continuous_at_surface (es em aa : ℝ) (hes : 0 < es) (hem : 0 < em) (haa : 0 < aa) :
    es * deriv (fun rr ↦ 1 / (es * rr ^ 2) + (3 * em / (es + 2 * em) / em - 1 / es) * rr / aa ^ 3) aa = em * deriv (fun rr ↦ 3 * em / (es + 2 * em) / (em * rr ^ 2)) aa := by
  have hder1 : HasDerivAt (fun rr ↦ 1 / (es * rr ^ 2) + (3 * em / (es + 2 * em) / em - 1 / es) * rr / aa ^ 3) _ aa :=
    ((hasDerivAt_const _ 1).fun_div (((hasDerivAt_id' _).fun_pow 2).const_mul es) (by positivity)).fun_add (((hasDerivAt_id' _).const_mul (3 * em / (es + 2 * em) / em - 1 / es)).div_const (aa ^ 3))
  have hder2 : HasDerivAt (fun rr ↦ 3 * em / (es + 2 * em) / (em * rr ^ 2)) _ aa :=
    (hasDerivAt_const _ (3 * em / (es + 2 * em))).fun_div (((hasDerivAt_id' _).fun_pow 2).const_mul em) (by positivity)
  rw [hder1.deriv, hder2.deriv]
  field_simp
  ring

/-- For a dot in a uniform field E, with potentials in units of E cos θ and θ measured from the field, em times the radial derivative of the outer potential at the surface equals −es·Ls. This matches the normal displacement of a uniform inner field Ls·E. -/
theorem uniform_field_normal_displacement_continuous_at_surface (es em aa Ls : ℝ) (hes : 0 < es) (hem : 0 < em) (haa : 0 < aa)
    (eLs : Ls = 3 * em / (es + 2 * em)) :
    em * deriv (fun rr ↦ (-rr) + (1 - 3 * em / (es + 2 * em)) * aa ^ 3 / rr ^ 2) aa = (-es) * Ls := by
  subst eLs
  have hder : HasDerivAt (fun rr ↦ (-rr) + (1 - 3 * em / (es + 2 * em)) * aa ^ 3 / rr ^ 2) _ aa :=
    (hasDerivAt_id' _).fun_neg.fun_add ((hasDerivAt_const _ ((1 - 3 * em / (es + 2 * em)) * aa ^ 3)).fun_div ((hasDerivAt_id' _).fun_pow 2) (by positivity))
  rw [hder.deriv]
  field_simp
  ring

/-- The product of the golden-rule factor 2π/hb², the orientation-averaged squared dipole d1²/3, the squared vacuum field of a mode and the mode density in the medium (quantisation volume cancelled) equals emis = nn·w³·d1²/(3π·e0·hb·cc³). -/
theorem emission_rate_from_vacuum_field_and_mode_density (hb cc e0 nn w d1 emis : ℝ) (hhb : 0 < hb) (hcc : 0 < cc) (he0 : 0 < e0) (hnn : 0 < nn)
    (hw : 0 < w) (hd1 : 0 < d1)
    (eemis : emis = nn * w ^ 3 * d1 ^ 2 / (3 * π * e0 * hb * cc ^ 3)) :
    2 * π / hb ^ 2 * (d1 ^ 2 / 3) * (hb * w / (2 * e0 * nn ^ 2)) * (nn ^ 3 * w ^ 2 / (π ^ 2 * cc ^ 3)) = emis := by
  subst eemis
  field_simp

/-- The orientation-averaged golden-rule absorption rate into Ns sublevels, without its line shape, divided by the photon flux equals absn = π·Ns·w·d2²/(3·e0·hb·nn·cc), independent of the amplitude E0. -/
theorem cross_section_from_absorption_rate_over_photon_flux (hb cc e0 nn w d2 Ns E0 absn : ℝ) (hhb : 0 < hb) (hcc : 0 < cc) (he0 : 0 < e0)
    (hnn : 0 < nn) (hw : 0 < w) (hd2 : 0 < d2) (hNs : 0 < Ns) (hE0 : 0 < E0)
    (eabsn : absn = π * Ns * w * d2 ^ 2 / (3 * e0 * hb * nn * cc)) :
    2 * π / hb ^ 2 * Ns * (d2 * E0 / 2) ^ 2 / 3 / (nn * e0 * cc * E0 ^ 2 / (2 * hb * w)) = absn := by
  subst eabsn
  field_simp

/-- With the dipole coupling V₀ = d1·d2/(4π·e0·nn²·rr³), the factor (2π/hb²)·Ns·V₀², which multiplies the mean squared orientation factor and the line-shape overlap in the transfer rate, equals 9·cc⁴·emis·absn/(8π·nn⁴·rr⁶·w⁴). -/
theorem transfer_prefactor_in_terms_of_emission_and_absorption (rr hb cc e0 nn w d1 d2 Ns absn emis : ℝ) (hrr : 0 < rr) (hhb : 0 < hb) (hcc : 0 < cc)
    (he0 : 0 < e0) (hnn : 0 < nn) (hw : 0 < w) (hd1 : 0 < d1) (hd2 : 0 < d2) (hNs : 0 < Ns)
    (eabsn : absn = π * Ns * w * d2 ^ 2 / (3 * e0 * hb * nn * cc))
    (eemis : emis = nn * w ^ 3 * d1 ^ 2 / (3 * π * e0 * hb * cc ^ 3)) :
    2 * π / hb ^ 2 * Ns * (d1 * d2 / (4 * π * e0 * nn ^ 2 * rr ^ 3)) ^ 2 = 9 * cc ^ 4 * emis * absn / (8 * π * nn ^ 4 * rr ^ 6 * w ^ 4) := by
  subst eemis eabsn
  field_simp
  ring

end FRsterTransferBetweenQuantumDots
